import Mathlib

/-!
# Ground bounce of simultaneously switching drivers with source feedback

N identical output drivers switch together and send their currents through one shared ground inductance L, which lifts the on-chip ground to the voltage V above the board ground. Each conducting driver carries the current K·(V_g − V₀ − lam·V), where K is the driver constant in A/V, V₀ a constant offset voltage and lam the dimensionless source feedback factor. The common gate voltage V_g rises from zero with constant slope s up to the supply voltage V_DD and then stays there. The drivers turn on when V_g = V₀, with V = 0 at that moment. During the ramp, th is the time since turn-on; after the ramp, it is the time since the end of the ramp. The time constant N·L·K·lam is also written tau.
-/

open Real

namespace GroundBounceOfSimultaneouslySwitchingDrivers

/-- If the ground voltage during the ramp is V = N·L·K·s·(1 − exp(−th/tau)) with tau = N·L·K·lam, then the current per driver, K·(s·th − lam·V), equals K·s·(th − tau·(1 − exp(−th/tau))). -/
theorem driver_current_during_ramp (N L K s lam th V : ℝ) (hN : 0 < N) (hL : 0 < L) (hK : 0 < K) (hs : 0 < s)
    (hlam : 0 < lam) (hth : 0 < th)
    (eV : V = N * L * K * s * (1 - exp ((-th) / (N * L * K * lam)))) :
    K * (s * th - lam * V) = K * s * (th - N * L * K * lam * (1 - exp ((-th) / (N * L * K * lam)))) := by
  subst eV
  ring

/-- The ground voltage N·L·K·s·(1 − exp(−th/tau)), with tau = N·L·K·lam, has the time derivative (s/lam)·exp(−th/tau) during the ramp. -/
theorem deriv_ground_voltage_during_ramp (N L K s lam th : ℝ) (hN : 0 < N) (hL : 0 < L) (hK : 0 < K) (hs : 0 < s) (hlam : 0 < lam)
    (hth : 0 < th) :
    deriv (fun th ↦ N * L * K * s * (1 - exp ((-th) / (N * L * K * lam)))) th = s / lam * exp ((-th) / (N * L * K * lam)) := by
  have hder : HasDerivAt (fun th ↦ N * L * K * s * (1 - exp ((-th) / (N * L * K * lam)))) _ th :=
    (((hasDerivAt_id' _).fun_neg.div_const (N * L * K * lam)).exp.const_sub 1).const_mul (N * L * K * s)
  rw [hder.deriv]
  field_simp

/-- The ground voltage A·exp(−th/tau), where A is its value at the end of the ramp, satisfies the equation tau·dV/dth + V = 0 for the time after the ramp. -/
theorem exponential_decay_satisfies_equation_after_ramp (th tau A : ℝ) (hth : 0 < th) (htau : 0 < tau) (hA : 0 < A) :
    tau * deriv (fun th ↦ A * exp ((-th) / tau)) th + A * exp ((-th) / tau) = 0 := by
  have hder : HasDerivAt (fun th ↦ A * exp ((-th) / tau)) _ th :=
    ((hasDerivAt_id' _).fun_neg.div_const tau).exp.const_mul A
  rw [hder.deriv]
  field_simp
  ring

/-- The peak ground voltage B·(1 − exp(−A/B)), with B = N·L·K·s and here A = (V_DD − V₀)/lam, has the derivative 1 − (1 + A/B)·exp(−A/B) with respect to B at fixed A. -/
theorem deriv_peak_voltage_wrt_voltage_scale (A B : ℝ) (hA : 0 < A) (hB : 0 < B) :
    deriv (fun B ↦ B * (1 - exp ((-A) / B))) B = 1 - (1 + A / B) * exp ((-A) / B) := by
  have hder : HasDerivAt (fun B ↦ B * (1 - exp ((-A) / B))) _ B :=
    (hasDerivAt_id' _).fun_mul (((hasDerivAt_const _ (-A)).fun_div (hasDerivAt_id' _) (by positivity)).exp.const_sub 1)
  rw [hder.deriv]
  field_simp
  ring

end GroundBounceOfSimultaneouslySwitchingDrivers
